import Mathlib

/-!
# Open sites on a diamond surface in a gas of H and H₂

A hydrogen-terminated diamond surface is held in a gas of H and H₂. Its sites are identical and independent, each either capped by hydrogen or open (a radical site). Atomic H opens capped sites by abstraction, with rate constant a, and caps open ones, with rate constant b. H₂ closes open sites by reverse abstraction, with rate constant c. Each rate is first order in the gas density and in the fraction of sites that react; other reactions are left out. The number densities at the surface are u for H and v for H₂, both constant in time. The steady open fraction is fs, and ft is the open fraction at time t on a surface that is fully capped at time zero.
-/

open Real

namespace OpenSitesOnADiamondSurface

/-- At the open fraction fs = a/(a + b + c·v/u), the rate at which capped sites open equals the total rate at which open sites close. -/
theorem steady_open_fraction_balances_site_rates (a b c u v fs : ℝ) (ha : 0 < a) (hb : 0 < b) (hc : 0 < c) (hu : 0 < u) (hv : 0 < v)
    (efs : fs = a / (a + b + c * v / u)) :
    a * u * (1 - fs) - (b * u + c * v) * fs = 0 := by
  subst efs
  field_simp
  ring

/-- The open fraction fs·(1 − exp(−t·((a + b)·u + c·v))) obeys the site balance at every time t > 0: its time derivative is the opening rate minus the closing rate. -/
theorem exponential_relaxation_satisfies_site_balance (a b c u v t fs ft : ℝ) (ha : 0 < a) (hb : 0 < b) (hc : 0 < c) (hu : 0 < u) (hv : 0 < v)
    (ht : 0 < t) (efs : fs = a / (a + b + c * v / u))
    (eft : ft = fs * (1 - exp ((-t) * ((a + b) * u + c * v)))) :
    deriv (fun t ↦ a / (a + b + c * v / u) * (1 - exp ((-t) * ((a + b) * u + c * v)))) t = a * u * (1 - ft) - (b * u + c * v) * ft := by
  subst eft efs
  have hder : HasDerivAt (fun t ↦ a / (a + b + c * v / u) * (1 - exp ((-t) * ((a + b) * u + c * v)))) _ t :=
    (((hasDerivAt_id' _).fun_neg.mul_const ((a + b) * u + c * v)).exp.const_sub 1).const_mul (a / (a + b + c * v / u))
  rw [hder.deriv]
  field_simp
  ring

/-- At fixed H₂ density, the logarithmic derivative of the steady open fraction with respect to the atomic H density, ∂ ln fs/∂ ln u, is c·v/((a + b)·u + c·v). -/
theorem log_response_of_steady_open_fraction_to_atomic_hydrogen (a b c u v : ℝ) (ha : 0 < a) (hb : 0 < b) (hc : 0 < c) (hu : 0 < u) (hv : 0 < v) :
    u * deriv (fun u ↦ log (a / (a + b + c * v / u))) u = c * v / ((a + b) * u + c * v) := by
  have hder : HasDerivAt (fun u ↦ log (a / (a + b + c * v / u))) _ u :=
    ((hasDerivAt_const _ a).fun_div (((hasDerivAt_const _ (c * v)).fun_div (hasDerivAt_id' _) (by positivity)).const_add (a + b)) (by positivity)).log (by positivity)
  rw [hder.deriv]
  field_simp
  ring

/-- The steady open fraction lies below a/(a + b), its value without reverse abstraction, by the relative amount c·v/((a + b)·u + c·v). -/
theorem relative_reduction_of_open_fraction_by_reverse_abstraction (a b c u v fs : ℝ) (ha : 0 < a) (hb : 0 < b) (hc : 0 < c) (hu : 0 < u) (hv : 0 < v)
    (efs : fs = a / (a + b + c * v / u)) :
    1 - fs * (a + b) / a = c * v / ((a + b) * u + c * v) := by
  subst efs
  field_simp
  ring

end OpenSitesOnADiamondSurface
